import Mathlib

/-!
# Capture and emission kinetics of transistor defects on logarithmic time axes

Charge-trapping defects in a transistor start empty, capture charge during stress and emit it during recovery. Both processes are first order; emission during stress and capture during recovery are neglected. A defect with capture time τ_c is charged after the stress time t_s with probability 1 − exp(−t_s/τ_c). A charged defect with emission time τ_e is still charged after the recovery time t_r with probability exp(−t_r/τ_e).

All times enter through natural logarithms, with t₀ = 1 s: x = ln(t_s/t₀), u = ln(τ_c/t₀), y = ln(t_r/t₀) and v = ln(τ_e/t₀). Thus t_s/τ_c = exp(x − u) and t_r/τ_e = exp(y − v). The kernel is the function exp(z − exp(z)), where z is the natural logarithm of a stress or recovery time divided by the corresponding time constant, so z = x − u or z = y − v.
-/

open Real

namespace CaptureAndEmissionKineticsOfTransistor

/-- The derivative of a defect's probability of being charged after stress, with respect to the logarithmic stress time x, is the kernel at x − u. -/
theorem deriv_capture_probability_eq_kernel (x u : ℝ) :
    deriv (fun x ↦ 1 - exp (-exp (x - u))) x = exp (x - u - exp (x - u)) := by
  have hder : HasDerivAt (fun x ↦ 1 - exp (-exp (x - u))) _ x :=
    ((hasDerivAt_id' _).sub_const u).exp.fun_neg.exp.const_sub 1
  rw [hder.deriv]
  simp only [Real.exp_add, Real.exp_sub, Real.exp_neg]
  field_simp

/-- The negative derivative of a charged defect's probability of staying charged through recovery, with respect to the logarithmic recovery time y, is the kernel at y − v. -/
theorem neg_deriv_survival_probability_eq_kernel (y v : ℝ) :
    -deriv (fun y ↦ exp (-exp (y - v))) y = exp (y - v - exp (y - v)) := by
  have hder : HasDerivAt (fun y ↦ exp (-exp (y - v))) _ y :=
    ((hasDerivAt_id' _).sub_const v).exp.fun_neg.exp
  rw [hder.deriv]
  simp only [Real.exp_add, Real.exp_sub, Real.exp_neg]
  field_simp

/-- The derivative of the kernel with respect to z is the kernel itself times 1 − exp(z). -/
theorem deriv_kernel (z : ℝ) :
    deriv (fun z ↦ exp (z - exp z)) z = (1 - exp z) * exp (z - exp z) := by
  have hder : HasDerivAt (fun z ↦ exp (z - exp z)) _ z :=
    ((hasDerivAt_id' _).fun_sub (hasDerivAt_id' _).exp).exp
  rw [hder.deriv]
  ring

end CaptureAndEmissionKineticsOfTransistor
